import Mathlib

/-!
# Algebra and calculus steps for the Sankey–Niklewski average-density approximation

The Sankey–Niklewski approximation replaces the weighted mean of a local potential v(n) by v(n̄), where n̄ is the mean electron density. The weight is the product of two real orbitals divided by their overlap. For Dirac exchange in atomic units, v(n) = −A·n^(1/3) with A = (3/π)^(1/3). With n̄ > 0 and u = (n/n̄)^(1/3), the Taylor remainder v(n)−v(n̄)−v′(n̄)(n−n̄) is A·n̄^(1/3) times the bracket 1+(u³−1)/3−u. The symbol gfun stands for (u+2)/(3(u²+u+1)²).

For different orbitals the weight can change sign; n1 and n2 are the constant densities in two regions over which it integrates to 2 and −1, respectively.

A Slater 3d shell of exponent ζ, as in a model Cu atom, has density proportional to y⁴·exp(−y), where y = 2ζr and r is the distance from the nucleus.
-/

open Real

namespace AlgebraAndCalculusStepsForThe

/-- For u > 0, the bracket 1 + (u³ − 1)/3 − u in the Taylor remainder of the exchange potential factorizes as (u − 1)²(u + 2)/3. -/
theorem exchange_remainder_bracket_factorizes (u : ℝ) (hu : 0 < u) :
    1 + (u ^ 3 - 1) / 3 - u = (u - 1) ^ 2 * (u + 2) / 3 := by
  ring

/-- For u > 0, the bracket in the exchange remainder equals (u³ − 1)², the squared relative deviation of the density from its mean, times gfun = (u + 2)/(3(u² + u + 1)²). -/
theorem exchange_remainder_bracket_eq_squared_relative_deviation_mul_gfun (u gfun : ℝ) (hu : 0 < u) (egfun : gfun = (u + 2) / (3 * (u ^ 2 + u + 1) ^ 2)) :
    1 + (u ^ 3 - 1) / 3 - u = (u ^ 3 - 1) ^ 2 * gfun := by
  subst egfun
  field_simp
  ring

/-- With weights 2 and −1 on the positive densities n1 and n2, the "variance", that is, the mean square 2·n1² − n2² minus the square of the mean 2·n1 − n2, equals −2(n1 − n2)². -/
theorem signed_weight_variance_eq_neg_two_mul_squared_difference (n1 n2 : ℝ) (hn1 : 0 < n1) (hn2 : 0 < n2) :
    2 * n1 ^ 2 - n2 ^ 2 - (2 * n1 - n2) ^ 2 = (-2) * (n1 - n2) ^ 2 := by
  ring

/-- For y > 0, the derivative of the Slater 3d density profile y⁴·exp(−y) with respect to the scaled radius y is (4 − y)·y³·exp(−y). -/
theorem slater_3d_density_profile_derivative (y : ℝ) (hy : 0 < y) :
    deriv (fun y ↦ y ^ 4 * exp (-y)) y = (4 - y) * y ^ 3 * exp (-y) := by
  have hder : HasDerivAt (fun y ↦ y ^ 4 * exp (-y)) _ y :=
    ((hasDerivAt_id' _).fun_pow 4).fun_mul (hasDerivAt_id' _).fun_neg.exp
  rw [hder.deriv]
  ring

end AlgebraAndCalculusStepsForThe
